import Mathlib

/-!
# Hole velocity and band kinematics for the impact-ionisation threshold

In impact ionisation, a carrier in a semiconductor creates an electron–hole pair, conserving energy and crystal momentum. A carrier's group velocity is the derivative of its band energy with respect to its crystal momentum. Removing an electron of wave number q from a valence band E_v leaves a hole of wave number k = −q and energy −E_v(−k); here k and q are one-dimensional and dimensionless.

The symbol m is a band-edge mass. For parabolic bands, d = Δ − E_g is the amount by which the minimum Δ of the initiating carrier's band exceeds the gap E_g. In a non-parabolic band, the kinetic energy ε obeys ε(1 + aε) = p²/(2m), where p is the magnitude of the crystal momentum (ħ times the wave number) and a is the non-parabolicity. Its non-negative root is ε = (γ − 1)/(2a), with γ = √(1 + 2ap²/m).
-/

open Real

namespace HoleVelocityAndBandKinematicsFor

/-- For the sample valence band E_v(q) = cos q + sin(2q)/5, which is not symmetric in q, the slope of the hole energy −E_v(−k) at k equals the slope of E_v at the empty state q = −k, with no change of sign. -/
theorem hole_slope_eq_empty_state_slope_for_sample_band (k : ℝ) :
    deriv (fun k ↦ -(cos (-k) + sin ((-2) * k) / 5)) k = deriv (fun q ↦ cos q + sin (2 * q) / 5) (-k) := by
  have hder1 : HasDerivAt (fun k ↦ -(cos (-k) + sin ((-2) * k) / 5)) _ k :=
    ((hasDerivAt_id' _).fun_neg.cos.fun_add (((hasDerivAt_id' _).const_mul (-2)).sin.div_const 5)).fun_neg
  have hder2 : HasDerivAt (fun q ↦ cos q + sin (2 * q) / 5) _ (-k) :=
    (hasDerivAt_id' _).cos.fun_add (((hasDerivAt_id' _).const_mul 2).sin.div_const 5)
  rw [hder1.deriv, hder2.deriv]
  ring

/-- Two carriers of mass m > 0 in parabolic bands, with opposite momenta √(md) and −√(md), have a total kinetic energy equal to the excess energy d > 0. -/
theorem opposite_momenta_kinetic_energies_sum_to_excess (m d : ℝ) (hm : 0 < m) (hd : 0 < d) :
    (√(m * d)) ^ 2 / (2 * m) + (-√(m * d)) ^ 2 / (2 * m) = d := by
  field_simp
  rw [Real.sq_sqrt (by positivity)]
  ring

/-- In the non-parabolic band ε = (γ − 1)/(2a), with γ = √(1 + 2ap²/m) and p, m and a positive, the crystal momentum is p = mγv, where v = dε/dp is the group velocity. -/
theorem nonparabolic_momentum_eq_mass_mul_gamma_mul_velocity (p m a : ℝ) (hp : 0 < p) (hm : 0 < m) (ha : 0 < a) :
    m * √(1 + 2 * a * p ^ 2 / m) * deriv (fun p ↦ (√(1 + 2 * a * p ^ 2 / m) - 1) / (2 * a)) p = p := by
  have hder : HasDerivAt (fun p ↦ (√(1 + 2 * a * p ^ 2 / m) - 1) / (2 * a)) _ p :=
    (((((((hasDerivAt_id' _).fun_pow 2).const_mul (2 * a)).div_const m).const_add 1).sqrt (by positivity)).sub_const 1).div_const (2 * a)
  rw [hder.deriv]
  field_simp
  ring

end HoleVelocityAndBandKinematicsFor
